import Mathlib

/-!
# Threshold shift from oxide hole traps: error from weighting charge by distance from the channel

In a p-channel transistor under negative gate stress, hole traps with a sharp level fill the oxide uniformly. The oxide has thickness t and permittivity e. Traps are charged from depth d, measured from the channel, up to the metal gate, with uniform charge density n (charge per volume). Weighting the charge by its distance from the gate gives the correct magnitude of the threshold shift, n(t − d)²/(2e). Weighting it by its distance from the channel gives the wrong value n(t² − d²)/(2e). The ratio of wrong to correct shift is (f + g)/(f − g), where f is the oxide field at the channel side during stress and g is the onset field, above which traps become charged.
-/

open Real

namespace ThresholdShiftFromOxideHoleTraps

/-- The derivative of the ratio of wrong to correct threshold shift with respect to the onset field g, at fixed stress field f, is 2f/(f − g)². -/
theorem deriv_wrong_to_correct_ratio_wrt_onset_field (f g : ℝ) (hf : 0 < f) (hg : 0 < g) (hne : f - g ≠ 0) (hne1 : (f - g) ^ 2 ≠ 0) :
    deriv (fun g ↦ (f + g) / (f - g)) g = 2 * f / (f - g) ^ 2 := by
  have hder : HasDerivAt (fun g ↦ (f + g) / (f - g)) _ g :=
    ((hasDerivAt_id' _).const_add f).fun_div ((hasDerivAt_id' _).const_sub f) hne
  rw [hder.deriv]
  ring

/-- The wrong threshold shift minus the correct one, both taken as magnitudes, equals nd(t − d)/e. -/
theorem wrong_shift_sub_correct_shift (t d n e : ℝ) (ht : 0 < t) (hd : 0 < d) (hn : 0 < n) (he : 0 < e) :
    n * (t ^ 2 - d ^ 2) / (2 * e) - n * (t - d) ^ 2 / (2 * e) = n * d * (t - d) / e := by
  ring

/-- The factor d(t − d) in the excess of the wrong shift over the correct one has zero derivative with respect to d at half the oxide thickness. -/
theorem excess_shift_factor_stationary_at_half_thickness (t : ℝ) (ht : 0 < t) :
    deriv (fun d ↦ d * (t - d)) (t / 2) = 0 := by
  have hder : HasDerivAt (fun d ↦ d * (t - d)) _ (t / 2) :=
    (hasDerivAt_id' _).fun_mul ((hasDerivAt_id' _).const_sub t)
  rw [hder.deriv]
  ring

end ThresholdShiftFromOxideHoleTraps
